import Mathlib

/-!
# Withdrawal and decomposition of a precursor in a heated bubbler

A bubbler at constant temperature holds a precursor for deposition and is not refilled. Intact precursor is lost in two ways only: it decomposes irreversibly at a rate proportional to the amount present, and it is withdrawn at a constant rate until none is left. Precursor that leaves the bubbler intact counts as delivered.

A is the initial amount of intact precursor in moles, kk the rate constant of decomposition, f the withdrawal rate in moles per unit time, and n the amount of intact precursor in the bubbler at time t after the start. The bubbler is empty at the time log(1 + kk·A/f)/kk, and f times this time is the total amount delivered.
-/

open Real

namespace WithdrawalAndDecompositionOfAPrecursor

/-- The amount n = (A + f/kk)·exp(−kk·t) − f/kk satisfies the rate equation dn/dt = −kk·n − f, with one loss term for decomposition and one for withdrawal. -/
theorem remaining_amount_satisfies_rate_equation (t kk A f n : ℝ) (ht : 0 < t) (hkk : 0 < kk) (hA : 0 < A) (hf : 0 < f)
    (en : n = (A + f / kk) * exp ((-kk) * t) - f / kk) :
    deriv (fun t ↦ (A + f / kk) * exp ((-kk) * t) - f / kk) t = (-kk) * n - f := by
  subst en
  have hder : HasDerivAt (fun t ↦ (A + f / kk) * exp ((-kk) * t) - f / kk) _ t :=
    (((hasDerivAt_id' _).const_mul (-kk)).exp.const_mul (A + f / kk)).sub_const (f / kk)
  rw [hder.deriv]
  field_simp
  ring

/-- At time zero, the expression for the remaining amount equals the initial amount A. -/
theorem remaining_amount_at_time_zero (kk A f : ℝ) (hkk : 0 < kk) (hA : 0 < A) (hf : 0 < f) :
    (A + f / kk) * exp ((-kk) * 0) - f / kk = A := by
  norm_num

/-- The derivative of the total delivered amount with respect to the initial amount A is 1/(1 + kk·A/f). -/
theorem deriv_delivered_amount_wrt_initial_amount (kk A f : ℝ) (hkk : 0 < kk) (hA : 0 < A) (hf : 0 < f) :
    deriv (fun A ↦ f * (log (1 + kk * A / f) / kk)) A = 1 / (1 + kk * A / f) := by
  have hder : HasDerivAt (fun A ↦ f * (log (1 + kk * A / f) / kk)) _ A :=
    ((((((hasDerivAt_id' _).const_mul kk).div_const f).const_add 1).log (by positivity)).div_const kk).const_mul f
  rw [hder.deriv]
  field_simp

end WithdrawalAndDecompositionOfAPrecursor
